import Mathlib

/-!
# Resistance of a magnetic tunnel junction about the perpendicular state

A tunnel junction separates two uniformly magnetised layers. Tunnelling conserves spin, with one matrix element for all pairs of states and constant densities of states, so the conductance is linear in the cosine of the angle between the magnetisations. The resistance at fixed angle does not depend on the bias.

rp and rap are the resistances with parallel and antiparallel magnetisations. With perpendicular magnetisations the resistance is R⊥ = 2·rp·rap/(rp + rap). The free layer turns from there by equal angles towards antiparallel and towards parallel; s is the sine of this rotation angle, and a = (rap − rp)/(rap + rp). In units of R⊥, the resistance is 1/(1 − a·s) at the end towards antiparallel and 1/(1 + a·s) at the end towards parallel.
-/

open Real

namespace ResistanceOfAMagneticTunnelJunction

/-- The arithmetic mean of the parallel and antiparallel resistances minus the perpendicular resistance R⊥ equals (rap − rp)²/(2(rp + rap)). -/
theorem arithmetic_mean_sub_perpendicular_resistance (rp rap : ℝ) (hrp : 0 < rp) (hrap : 0 < rap) :
    (rp + rap) / 2 - 2 * rp * rap / (rp + rap) = (rap - rp) ^ 2 / (2 * (rp + rap)) := by
  field_simp
  ring

/-- For equal rotations from the perpendicular state, the resistance step towards antiparallel divided by the step towards parallel is (1 + a·s)/(1 − a·s). -/
theorem ratio_of_resistance_steps_for_equal_rotations (a s : ℝ) (ha : 0 < a) (hs : 0 < s) (hne : 1 - 1 / (1 + a * s) ≠ 0)
    (hne1 : 1 - a * s ≠ 0) :
    (1 / (1 - a * s) - 1) / (1 - 1 / (1 + a * s)) = (1 + a * s) / (1 - a * s) := by
  field_simp
  ring

/-- The midpoint of the two end resistances minus the perpendicular resistance, in units of R⊥, equals a²s²/(1 − a²s²). -/
theorem midpoint_of_end_resistances_sub_perpendicular (a s : ℝ) (ha : 0 < a) (hs : 0 < s) (hne : 1 - a * s ≠ 0) (hne1 : 1 - a ^ 2 * s ^ 2 ≠ 0) :
    (1 / (1 - a * s) + 1 / (1 + a * s)) / 2 - 1 = a ^ 2 * s ^ 2 / (1 - a ^ 2 * s ^ 2) := by
  field_simp
  ring

/-- The ratio of the perpendicular resistance to the arithmetic mean of the parallel and antiparallel resistances, written as 4·rp·rap/(rp + rap)², equals 1 − a². -/
theorem perpendicular_resistance_over_arithmetic_mean (rp rap : ℝ) (hrp : 0 < rp) (hrap : 0 < rap) :
    4 * rp * rap / (rp + rap) ^ 2 = 1 - ((rap - rp) / (rap + rp)) ^ 2 := by
  field_simp
  ring

end ResistanceOfAMagneticTunnelJunction
